import Mathlib

/-!
# Joule-heated beam with radiation loss: the end condition and the small-heating limit

A uniform beam (length L, cross-section A, perimeter P) carries a steady current. Its ends and surroundings are at absolute temperature a; its centre is ΔT hotter. Vs is the voltage between the ends, and φ the voltage drop from the centre, so the ends lie at φ = ±Vs/2. With thermal conductivity κ and resistivity ρ, let U = ∫κρ dT, taken from a to the local temperature. Without side losses, U = Vs²/8 − φ²/2.

Grey-body radiation (emissivity ε, Stefan–Boltzmann constant σ) raises the squared voltage needed for a given peak by a fraction δ. For constant κ and ρ, to first order in ε,

δ = C[(10/3)a³ + (22/5)a²ΔT + (93/35)aΔT² + (193/315)ΔT³], with C = εσPL²/(8κA).

Solving the heat balance directly for ΔT → 0 gives the leading correction 5z²/12, where z² = 8Ca³. These expressions are taken as given.
-/

open Real

namespace JouleHeatedBeamWithRadiationLoss

/-- The lossless profile U = Vs²/8 − φ²/2 is zero at the end of the beam, φ = Vs/2. -/
theorem lossless_profile_vanishes_at_beam_end (Vs : ℝ) (hVs : 0 < Vs) :
    Vs ^ 2 / 8 - (Vs / 2) ^ 2 / 2 = 0 := by
  ring

/-- With the common factor C left out, the term 5z²/12 with z² = 8Ca³ equals the first-order radiation correction δ evaluated at ΔT = 0. -/
theorem small_heating_term_matches_first_order_correction_at_zero_rise (a : ℝ) (ha : 0 < a) :
    5 / 12 * 8 * a ^ 3 = 10 / 3 * a ^ 3 + 22 / 5 * a ^ 2 * 0 + 93 / 35 * a * 0 ^ 2 + 193 / 315 * 0 ^ 3 := by
  ring

end JouleHeatedBeamWithRadiationLoss
